import Mathlib

/-!
# Shear flow of a dilute gas: streaming term and pair velocities

A dilute gas of identical molecules of mass m flows along x with velocity sh·y, where sh is the constant velocity gradient and y the position across the flow. Density and temperature T are uniform. A molecule has the velocity components vx and vy in the laboratory frame, so vx − sh·y and vy are its components relative to the flow. The local Maxwellian depends on them through the factor exp(−be·((vx − sh·y)² + vy²)), with be = m/(2kT) and k the Boltzmann constant.

For two colliding molecules, Gx and Gy are the components of the centre-of-mass velocity relative to the flow, and gx and gy those of the relative velocity, first molecule minus second. The two molecules then have the velocity components Gx ± gx/2 and Gy ± gy/2 relative to the flow.
-/

open Real

namespace ShearFlowOfADiluteGas

/-- The velocity component vy times the y-derivative of the Maxwellian factor, taken at fixed vx and vy, equals 2·be·sh times the product of the x and y velocity components relative to the flow, times the factor itself. -/
theorem streaming_term_of_maxwellian_factor_in_shear_flow (be y vx vy sh : ℝ) (hbe : 0 < be) :
    vy * deriv (fun y ↦ exp ((-be) * ((vx - sh * y) ^ 2 + vy ^ 2))) y = 2 * be * sh * (vx - sh * y) * vy * exp ((-be) * ((vx - sh * y) ^ 2 + vy ^ 2)) := by
  have hder : HasDerivAt (fun y ↦ exp ((-be) * ((vx - sh * y) ^ 2 + vy ^ 2))) _ y :=
    ((((((hasDerivAt_id' _).const_mul sh).const_sub vx).fun_pow 2).add_const (vy ^ 2)).const_mul (-be)).exp
  rw [hder.deriv]
  ring

/-- The product of the x and y velocity components, summed over the two molecules, equals twice the corresponding product for the centre-of-mass velocity plus half that for the relative velocity. -/
theorem pair_sum_of_velocity_products_in_center_of_mass_variables (Gx Gy gx gy : ℝ) :
    (Gx + gx / 2) * (Gy + gy / 2) + (Gx - gx / 2) * (Gy - gy / 2) = 2 * Gx * Gy + gx * gy / 2 := by
  ring

/-- The squared x-components of the two molecular velocities add up to twice the square of the centre-of-mass component plus half the square of the relative component. -/
theorem pair_sum_of_squared_velocity_component_in_center_of_mass_variables (Gx gx : ℝ) :
    (Gx + gx / 2) ^ 2 + (Gx - gx / 2) ^ 2 = 2 * Gx ^ 2 + gx ^ 2 / 2 := by
  ring

end ShearFlowOfADiluteGas
